import Mathlib

/-!
# Slowdown of densification in a laterally constrained sintered layer

A porous, isotropic, linearly viscous material sinters either freely or as a layer bonded to a rigid substrate, which prevents in-plane shrinkage. Both are compared in the same uniform state, without elasticity or inertia. Kv and Gv are the bulk and shear viscosities, Sv the sintering stress, etas the uniaxial viscosity, and nus (or n) the viscous Poisson ratio. The unloaded layer densifies at φ = (1 + nus)/(3(1 − nus)) times the free rate; pst is the pressure on the layer that restores the free rate. For constant φ and coefficients depending on density alone, the layer follows the free density curve with time multiplied by φ. As a mathematical example, curve is a logistic function of time tv with rate constant kv and initial value 1/(1 + cv); curvec is that function at time fv·tv, where fv represents φ.
-/

open Real

namespace SlowdownOfDensificationInALaterally

/-- For positive viscosities, the viscous Poisson ratio nus = (3Kv − 2Gv)/(2(3Kv + Gv)) satisfies 1 + nus = 9Kv/(2(3Kv + Gv)). -/
theorem one_add_poisson_ratio (Kv Gv nus : ℝ) (hKv : 0 < Kv) (hGv : 0 < Gv)
    (enus : nus = (3 * Kv - 2 * Gv) / (2 * (3 * Kv + Gv))) :
    1 + nus = 9 * Kv / (2 * (3 * Kv + Gv)) := by
  subst enus
  field_simp
  ring

/-- One minus the viscous Poisson ratio equals (3Kv + 4Gv)/(2(3Kv + Gv)). -/
theorem one_sub_poisson_ratio (Kv Gv nus : ℝ) (hKv : 0 < Kv) (hGv : 0 < Gv)
    (enus : nus = (3 * Kv - 2 * Gv) / (2 * (3 * Kv + Gv))) :
    1 - nus = (3 * Kv + 4 * Gv) / (2 * (3 * Kv + Gv)) := by
  subst enus
  field_simp
  ring

/-- One minus twice the viscous Poisson ratio equals 3Gv/(3Kv + Gv). -/
theorem one_sub_twice_poisson_ratio (Kv Gv nus : ℝ) (hKv : 0 < Kv) (hGv : 0 < Gv)
    (enus : nus = (3 * Kv - 2 * Gv) / (2 * (3 * Kv + Gv))) :
    1 - 2 * nus = 3 * Gv / (3 * Kv + Gv) := by
  subst enus
  field_simp
  ring

/-- The uniaxial viscosity etas = 9Kv·Gv/(3Kv + Gv) equals 3Kv(1 − 2nus). -/
theorem uniaxial_viscosity_from_bulk_viscosity_and_poisson_ratio (Kv Gv etas nus : ℝ) (hKv : 0 < Kv) (hGv : 0 < Gv)
    (eetas : etas = 9 * Kv * Gv / (3 * Kv + Gv))
    (enus : nus = (3 * Kv - 2 * Gv) / (2 * (3 * Kv + Gv))) :
    etas = 3 * Kv * (1 - 2 * nus) := by
  subst enus eetas
  field_simp
  ring

/-- The shear viscosity equals 3Kv(1 − 2nus)/(2(1 + nus)). -/
theorem shear_viscosity_from_bulk_viscosity_and_poisson_ratio (Kv Gv nus : ℝ) (hKv : 0 < Kv) (hGv : 0 < Gv) (hne : 2 * (1 + nus) ≠ 0)
    (enus : nus = (3 * Kv - 2 * Gv) / (2 * (3 * Kv + Gv))) :
    3 * Kv * (1 - 2 * nus) / (2 * (1 + nus)) = Gv := by
  subst enus
  grind

/-- For a positive viscous Poisson ratio n ≠ 1, one minus the ratio of densification rates (1 + n)/(3(1 − n)) equals 2(1 − 2n)/(3(1 − n)). -/
theorem one_sub_densification_rate_ratio (n : ℝ) (hn : 0 < n) (hne : 3 * (1 - n) ≠ 0) :
    1 - (1 + n) / (3 * (1 - n)) = 2 * (1 - 2 * n) / (3 * (1 - n)) := by
  grind

/-- When the shear viscosity is 3/2 times the bulk viscosity, one plus the viscous Poisson ratio equals 1, that is, the ratio is zero. -/
theorem poisson_ratio_zero_at_viscosity_ratio_three_halves (Kv : ℝ) (hKv : 0 < Kv) :
    1 + (3 * Kv - 2 * (3 * Kv / 2)) / (2 * (3 * Kv + 3 * Kv / 2)) = 1 := by
  ring

/-- The compensating pressure pst = 2(1 − 2nus)Sv/(1 + nus), written in terms of the viscosities, equals 4Gv·Sv/(3Kv). -/
theorem compensating_pressure_from_viscosities (Kv Gv Sv nus pst : ℝ) (hKv : 0 < Kv) (hGv : 0 < Gv) (hSv : 0 < Sv) (hne : 1 + nus ≠ 0)
    (enus : nus = (3 * Kv - 2 * Gv) / (2 * (3 * Kv + Gv)))
    (epst : pst = 2 * (1 - 2 * nus) * Sv / (1 + nus)) :
    pst = 4 * Gv * Sv / (3 * Kv) := by
  subst epst enus
  grind

/-- For positive kv, cv and tv, the logistic function curve = 1/(1 + cv·exp(−kv·tv)) has the derivative kv·curve·(1 − curve) with respect to the time tv. -/
theorem logistic_curve_rate (kv tv cv curve : ℝ) (hkv : 0 < kv) (htv : 0 < tv) (hcv : 0 < cv)
    (ecurve : curve = 1 / (1 + cv * exp ((-kv) * tv))) :
    deriv (fun tv ↦ 1 / (1 + cv * exp ((-kv) * tv))) tv = kv * curve * (1 - curve) := by
  subst ecurve
  have hder : HasDerivAt (fun tv ↦ 1 / (1 + cv * exp ((-kv) * tv))) _ tv :=
    (hasDerivAt_const _ 1).fun_div ((((hasDerivAt_id' _).const_mul (-kv)).exp.const_mul cv).const_add 1) (by positivity)
  rw [hder.deriv]
  field_simp
  ring

/-- With time multiplied by a positive constant fv, the logistic function curvec = 1/(1 + cv·exp(−kv·fv·tv)) has the derivative fv·kv·curvec·(1 − curvec) with respect to tv, for positive kv, cv and tv. -/
theorem time_scaled_logistic_curve_rate (kv tv cv fv curvec : ℝ) (hkv : 0 < kv) (htv : 0 < tv) (hcv : 0 < cv) (hfv : 0 < fv)
    (ecurvec : curvec = 1 / (1 + cv * exp ((-kv) * fv * tv))) :
    deriv (fun tv ↦ 1 / (1 + cv * exp ((-kv) * fv * tv))) tv = fv * kv * curvec * (1 - curvec) := by
  subst ecurvec
  have hder : HasDerivAt (fun tv ↦ 1 / (1 + cv * exp ((-kv) * fv * tv))) _ tv :=
    (hasDerivAt_const _ 1).fun_div ((((hasDerivAt_id' _).const_mul ((-kv) * fv)).exp.const_mul cv).const_add 1) (by positivity)
  rw [hder.deriv]
  field_simp
  ring

end SlowdownOfDensificationInALaterally
